import Mathlib

/-!
# Steady charge balance in a plastic-lined ultrapure-water heater

Well-mixed ultrapure water fills a plastic tank inside a grounded metal heater. Water and liner are uniform and ohmic, and the ports pass charge by flow alone. The inflow brings a constant current cur. Time is t, th is the residence time (volume over volume flow rate), and ta and tw are the relaxation times (permittivity over conductivity) of water and liner. All five are positive.

The water's bulk charge Q leaves by outflow at the rate Q/th and by conduction to the wall at the rate Q/ta, so dQ/dt = cur − (1/ta + 1/th)·Q. Charge reaching the wall stays at the interface, where the flow does not remove it. The total charge Qt, bulk plus interface, leaks through the liner at the rate Qt/tw. The steady values, taken as given in the theorems, are Q = cur·ta/(1 + ta/th) and Qt = cur·tw/(1 + ta/th).
-/

open Real

namespace SteadyChargeBalanceInAPlastic

/-- For t > 0, the charging curve Q(t) = cur·ta/(1 + ta/th)·(1 − exp(−t·(1/ta + 1/th))) satisfies the bulk charge balance dQ/dt = cur − (1/ta + 1/th)·Q. -/
theorem charging_curve_satisfies_bulk_charge_balance (t ta th cur : ℝ) (ht : 0 < t) (hta : 0 < ta) (hth : 0 < th) (hcur : 0 < cur) :
    deriv (fun t ↦ cur * ta / (1 + ta / th) * (1 - exp ((-t) * (1 / ta + 1 / th)))) t = cur - (1 / ta + 1 / th) * cur * ta / (1 + ta / th) * (1 - exp ((-t) * (1 / ta + 1 / th))) := by
  have hder : HasDerivAt (fun t ↦ cur * ta / (1 + ta / th) * (1 - exp ((-t) * (1 / ta + 1 / th)))) _ t :=
    (((hasDerivAt_id' _).fun_neg.mul_const (1 / ta + 1 / th)).exp.const_sub 1).const_mul (cur * ta / (1 + ta / th))
  rw [hder.deriv]
  field_simp
  ring

/-- The steady outflow current, the bulk charge cur·ta/(1 + ta/th) divided by the residence time th, equals cur·ta/(th + ta). -/
theorem steady_outflow_current (ta th cur : ℝ) (hta : 0 < ta) (hth : 0 < th) (hcur : 0 < cur) :
    cur * ta / (1 + ta / th) / th = cur * ta / (th + ta) := by
  field_simp

/-- The steady leakage current, the total charge cur·tw/(1 + ta/th) divided by the liner's relaxation time tw, equals cur·th/(th + ta), which does not depend on tw. -/
theorem steady_liner_leakage_current (ta th tw cur : ℝ) (hta : 0 < ta) (hth : 0 < th) (htw : 0 < tw) (hcur : 0 < cur) :
    cur * tw / (1 + ta / th) / tw = cur * th / (th + ta) := by
  field_simp

/-- The steady outflow current cur·ta/(th + ta) and the steady leakage current cur·th/(th + ta) add up to the incoming current cur. -/
theorem steady_outflow_plus_leakage_eq_inflow (ta th cur : ℝ) (hta : 0 < ta) (hth : 0 < th) (hcur : 0 < cur) :
    cur * ta / (th + ta) + cur * th / (th + ta) = cur := by
  field_simp
  ring

end SteadyChargeBalanceInAPlastic
